import Mathlib

/-!
# Energy and thermal mismatch in a folded-beam suspension

Each mirror half of a shuttle's suspension has two anchor beams rooted at x = ±xa and two shuttle beams at x = ±xc, running along y from y = yb to a rigid truss. All are clamped Euler–Bernoulli beams with small deflections: length Ls, in-plane width ws, thickness hs, Young's modulus Es, bending rigidity Bs, axial rigidity As. Tip offset ds and tip slope th store the bending energy (Bs/Ls³)(6ds² − 6Ls·ds·th + 2Ls²th²); elongation e stores As·e²/(2Ls). The shuttle travels Xs along x. The truss turns by th and moves et along y; qs is its x displacement, measured from Xs/2 in one half's energy Uh, but from rest under mismatch. The mismatch em is the film's free strain minus the substrate's. To first order, axial tension N adds 6N/(5Ls) to a guided beam's stiffness Es·hs·ws³/Ls³.
-/

open Real

namespace EnergyAndThermalMismatchInA

/-- The cubic beam shape ds(3t² − 2t³) + Ls·th(t³ − t²), where t is the distance from the root divided by Ls, takes the value ds at the tip, whatever the slope th. -/
theorem cubic_deflection_at_tip_equals_offset (Ls ds th : ℝ) (hLs : 0 < Ls) :
    ds * (3 * (Ls / Ls) ^ 2 - 2 * (Ls / Ls) ^ 3) + Ls * th * ((Ls / Ls) ^ 3 - (Ls / Ls) ^ 2) = ds := by
  field_simp
  ring

/-- The energy Uh of four beams, with tip offsets qs ± Xs/2 (two of each), tip slope th and elongations et ± th·xa and et ± th·xc, equals 6Bs·Xs²/Ls³ plus the squares of 2qs − Ls·th, th and et with positive coefficients. -/
theorem half_suspension_energy_as_sum_of_squares (Ls Bs As xa xc Xs th qs et Uh : ℝ) (hLs : 0 < Ls) (hBs : 0 < Bs) (hAs : 0 < As)
    (hxa : 0 < xa) (hxc : 0 < xc) (hXs : 0 < Xs)
    (eUh : Uh = 2 * (Bs / Ls ^ 3 * (6 * (qs + Xs / 2) ^ 2 - 6 * Ls * (qs + Xs / 2) * th + 2 * Ls ^ 2 * th ^ 2)) + 2 * (Bs / Ls ^ 3 * (6 * (qs - Xs / 2) ^ 2 - 6 * Ls * (qs - Xs / 2) * th + 2 * Ls ^ 2 * th ^ 2)) + As / (2 * Ls) * ((et - th * xa) ^ 2 + (et + th * xa) ^ 2 + (et - th * xc) ^ 2 + (et + th * xc) ^ 2)) :
    Uh = 6 * Bs * Xs ^ 2 / Ls ^ 3 + Bs / Ls ^ 3 * (6 * (2 * qs - Ls * th) ^ 2 + 2 * Ls ^ 2 * th ^ 2) + As / Ls * (2 * et ^ 2 + (xa ^ 2 + xc ^ 2) * th ^ 2) := by
  subst eUh
  ring

/-- Two anchor beams with tip offsets qs ± em·xa and tip slope th store the bending energy of two beams with offset qs, plus 12Bs·em²·xa²/Ls³. The extra term does not depend on the truss displacement qs or the rotation th. -/
theorem mismatch_adds_constant_to_anchor_bending_energy (Ls Bs xa th qs em : ℝ) (hLs : 0 < Ls) (hBs : 0 < Bs) (hxa : 0 < xa) :
    Bs / Ls ^ 3 * (6 * (qs + em * xa) ^ 2 - 6 * Ls * (qs + em * xa) * th + 2 * Ls ^ 2 * th ^ 2) + Bs / Ls ^ 3 * (6 * (qs - em * xa) ^ 2 - 6 * Ls * (qs - em * xa) * th + 2 * Ls ^ 2 * th ^ 2) = 2 * (Bs / Ls ^ 3 * (6 * qs ^ 2 - 6 * Ls * qs * th + 2 * Ls ^ 2 * th ^ 2)) + 12 * Bs * em ^ 2 * xa ^ 2 / Ls ^ 3 := by
  ring

/-- The sum of the squared elongations of an anchor beam, et + em·yb, and of a shuttle beam, et, has the derivative 4(et + em·yb/2) with respect to the truss displacement et. -/
theorem derivative_of_squared_elongations_under_mismatch (yb et em : ℝ) (hyb : 0 < yb) :
    deriv (fun et ↦ (et + em * yb) ^ 2 + et ^ 2) et = 4 * (et + em * yb / 2) := by
  have hder : HasDerivAt (fun et ↦ (et + em * yb) ^ 2 + et ^ 2) _ et :=
    (((hasDerivAt_id' _).add_const (em * yb)).fun_pow 2).fun_add ((hasDerivAt_id' _).fun_pow 2)
  rw [hder.deriv]
  ring

/-- For the axial force N = Es·hs·ws·em·yb/(2Ls) that the mismatch produces in an anchor beam, the first-order stiffness change 6N/(5Ls) divided by the guided-beam stiffness equals 3em·yb·Ls/(5ws²). -/
theorem fractional_stiffness_change_of_anchor_beam (Ls Es ws hs yb em : ℝ) (hLs : 0 < Ls) (hEs : 0 < Es) (hws : 0 < ws) (hhs : 0 < hs)
    (hyb : 0 < yb) :
    6 / (5 * Ls) * (Es * hs * ws * em * yb / (2 * Ls)) / (Es * hs * ws ^ 3 / Ls ^ 3) = 3 * em * yb * Ls / (5 * ws ^ 2) := by
  field_simp
  ring

end EnergyAndThermalMismatchInA
